import Mathlib

/-!
# Two-centre integrals for 1s and 2pπ Slater orbitals

One nonrelativistic electron lies at distances r_a, r_b from centres of charge Z at z=∓Rs/2 (atomic units). They carry normalised Slater orbitals a, b of exponent zt, both 1s (Z=zt) or both parallel 2pπ (Z=2·zt); p=zt·Rs. The spheroidal coordinates are u=(r_a+r_b)/Rs and v=(r_a−r_b)/Rs, with w=(u²−1)(1−v²); rho2 is the squared distance from the axis, zz the axial coordinate.

Ss and Sp are the 1s and π overlaps. For the π pair, Jp and Kp are J=⟨a|1/r_b|a⟩ and K=⟨a|1/r_a|b⟩, Haap and Habp are the diagonal element and resonance integral of the Hamiltonian without nuclear repulsion, and Cs is a constant added to this Hamiltonian. For H₂⁺ (1s, Z=zt=1, p=Rs), these elements are Haa1 and Hab1, and Ucurve is the bonding state's energy including proton repulsion. The integrals' closed forms are taken as given.
-/

open Real

namespace TwoCentreIntegralsForSAnd

/-- In prolate spheroidal coordinates, the squared distance from the centre at z = −Rs/2 is (Rs(u + v)/2)². -/
theorem squared_distance_to_centre_a (u Rs v w rho2 zz : ℝ) (hu : 0 < u) (hRs : 0 < Rs) (ew : w = (u ^ 2 - 1) * (1 - v ^ 2))
    (erho2 : rho2 = (Rs / 2) ^ 2 * w) (ezz : zz = Rs * u * v / 2) :
    rho2 + (zz + Rs / 2) ^ 2 = (Rs * (u + v) / 2) ^ 2 := by
  subst ezz erho2 ew
  ring

/-- In prolate spheroidal coordinates, the squared distance from the centre at z = +Rs/2 is (Rs(u − v)/2)². -/
theorem squared_distance_to_centre_b (u Rs v w rho2 zz : ℝ) (hu : 0 < u) (hRs : 0 < Rs) (ew : w = (u ^ 2 - 1) * (1 - v ^ 2))
    (erho2 : rho2 = (Rs / 2) ^ 2 * w) (ezz : zz = Rs * u * v / 2) :
    rho2 + (zz - Rs / 2) ^ 2 = (Rs * (u - v) / 2) ^ 2 := by
  subst ezz erho2 ew
  ring

/-- With Z = zt = 1 and the closed form of the 1s integral J, the diagonal element −zt²/2 − Z·J equals −1/2 − 1/p + exp(−2p)(1 + 1/p). -/
theorem h2_plus_diagonal_element (p Haa1 : ℝ) (hp : 0 < p)
    (eHaa1 : Haa1 = (-1) / 2 - 1 / p + exp ((-2) * p) * (1 + 1 / p)) :
    (-1 ^ 2) / 2 - 1 * (1 * (1 / p - exp ((-2) * p) * (1 + 1 / p))) = Haa1 := by
  subst eHaa1
  ring

/-- With Z = zt = 1 and the closed forms of the 1s integrals Ss and K, the resonance integral −zt²·Ss/2 − Z·K equals −Ss/2 − exp(−p)(1 + p). -/
theorem h2_plus_resonance_integral (p Ss Hab1 : ℝ) (hp : 0 < p) (eSs : Ss = exp (-p) * (1 + p + p ^ 2 / 3))
    (eHab1 : Hab1 = (-Ss) / 2 - exp (-p) * (1 + p)) :
    (-1 ^ 2) / 2 * (exp (-p) * (1 + p + p ^ 2 / 3)) - 1 * (1 * exp (-p) * (1 + p)) = Hab1 := by
  subst eHab1 eSs
  ring

/-- For H₂⁺ in the 1s pair, the bonding root (Haa1 + Hab1)/(1 + Ss) plus the proton repulsion 1/p equals −1/2 + [(1 − 2p²/3)exp(−p) + (1 + p)exp(−2p)]/[p(1 + Ss)]. -/
theorem h2_plus_bonding_energy_curve (p Haa1 Ss Hab1 Ucurve : ℝ) (hp : 0 < p)
    (eHaa1 : Haa1 = (-1) / 2 - 1 / p + exp ((-2) * p) * (1 + 1 / p))
    (eSs : Ss = exp (-p) * (1 + p + p ^ 2 / 3))
    (eHab1 : Hab1 = (-Ss) / 2 - exp (-p) * (1 + p))
    (eUcurve : Ucurve = (-1) / 2 + ((1 - 2 * p ^ 2 / 3) * exp (-p) + (1 + p) * exp ((-2) * p)) / (p * (1 + Ss))) :
    (Haa1 + Hab1) / (1 + Ss) + 1 / p = Ucurve := by
  subst eUcurve eHab1 eSs eHaa1
  field_simp
  ring

/-- At the same p, the π overlap minus the 1s overlap equals exp(−p)(p² + p³)/15. -/
theorem pi_overlap_minus_1s_overlap (p Sp Ss : ℝ) (hp : 0 < p) (eSp : Sp = exp (-p) * (1 + p + 2 * p ^ 2 / 5 + p ^ 3 / 15))
    (eSs : Ss = exp (-p) * (1 + p + p ^ 2 / 3)) :
    Sp - Ss = exp (-p) * (p ^ 2 + p ^ 3) / 15 := by
  subst eSs eSp
  ring

/-- For the π pair, after shifting Haap by a positive constant Cs and Habp by Cs·Sp, the overlap times the diagonal element minus the resonance integral equals 2·zt·(Kp − Sp·Jp), independently of Cs. -/
theorem pi_splitting_numerator_independent_of_energy_shift (p zt Cs Jp Haap Kp Sp Habp : ℝ) (hp : 0 < p) (hzt : 0 < zt) (hCs : 0 < Cs)
    (eJp : Jp = zt * (1 / p - 3 / (2 * p ^ 3) + exp ((-2) * p) * (1 / 2 + 2 / p + 3 / p ^ 2 + 3 / (2 * p ^ 3))))
    (eHaap : Haap = (-zt ^ 2) / 2 - 2 * zt * Jp)
    (eKp : Kp = zt / 2 * exp (-p) * (1 + p + p ^ 2 / 3))
    (eSp : Sp = exp (-p) * (1 + p + 2 * p ^ 2 / 5 + p ^ 3 / 15))
    (eHabp : Habp = (-zt ^ 2) / 2 * Sp - 2 * zt * Kp) :
    Sp * (Haap + Cs) - (Habp + Cs * Sp) = 2 * zt * (Kp - Sp * Jp) := by
  subst eHabp eSp eKp eHaap eJp
  ring

end TwoCentreIntegralsForSAnd
